import Mathlib

/-!
# Response of a damped accelerometer mass

A proof mass m is held in a frame by a spring of stiffness k and has the viscous damping coefficient b. Its displacement x relative to the frame obeys m ẍ + b ẋ + k x = −m a, where a is the acceleration of the frame and dots are time derivatives. The motion is considered in the steady state at angular frequency w. The squared ratio of the force amplitude to the displacement amplitude is then (k − m w²)² + b² w².

With the undamped angular frequency ω₀ = √(k/m), the quality factor Q = m ω₀/b and the frequency ratio u = w/ω₀, this expression is k² D(u), where D(u) = (1 − u²)² + u²/Q². All of m, b, k, w, Q and u are positive.
-/

open Real

namespace ResponseOfADampedAccelerometerMass

/-- The quotient (1 + u²)/D(u) equals the derivative of v = u − 1/u with respect to u, divided by v² + 1/Q². -/
theorem one_add_sq_div_resonance_denominator_eq_deriv_form (Q u : ℝ) (hQ : 0 < Q) (hu : 0 < u) (hne : (1 - u ^ 2) ^ 2 + u ^ 2 / Q ^ 2 ≠ 0)
    (hne1 : (u - 1 / u) ^ 2 + 1 / Q ^ 2 ≠ 0) :
    (1 + u ^ 2) / ((1 - u ^ 2) ^ 2 + u ^ 2 / Q ^ 2) = deriv (fun u ↦ u - 1 / u) u / ((u - 1 / u) ^ 2 + 1 / Q ^ 2) := by
  have hder : HasDerivAt (fun u ↦ u - 1 / u) _ u :=
    (hasDerivAt_id' _).fun_sub ((hasDerivAt_const _ 1).fun_div (hasDerivAt_id' _) (by positivity))
  rw [hder.deriv]
  field_simp
  ring

/-- The squared ratio of the frame's acceleration amplitude to the displacement amplitude, ((k − m w²)² + b² w²)/m², equals (k/m − w²)² + (b/m)² w². -/
theorem sq_acceleration_per_displacement_eq (m b k w : ℝ) (hm : 0 < m) (hb : 0 < b) (hk : 0 < k) (hw : 0 < w) :
    ((k - m * w ^ 2) ^ 2 + b ^ 2 * w ^ 2) / m ^ 2 = (k / m - w ^ 2) ^ 2 + (b / m) ^ 2 * w ^ 2 := by
  field_simp

end ResponseOfADampedAccelerometerMass
